import Mathlib

/-!
# A divergence-free trial field and Poisson's ratio for an elastic filling in a trench

A trench of width W with clamped floor and walls holds a homogeneous, isotropic, linear elastic filling in plane strain. The coordinate x is the distance from the left wall, and y is the height above the floor. The top carries a pressure proportional to cos(ks·x), with wavenumber ks = 2π/W; the theorems need only ks > 0. A lower bound on the surface response is obtained from the trial displacement (2y·f(x), −y²·f′(x)), where f(x) = 2 sin(ks·x) − sin(2·ks·x) and f′(x) = 2·ks·(cos(ks·x) − cos(2·ks·x)).

Kb is the bulk modulus and mb the shear modulus of the filling, both positive. In twice the plane-strain energy density, the squared divergence has the coefficient κ = Kb + mb/3 and the shear terms have the coefficient mb. Poisson's ratio is ν = (Kb − 2·mb/3)/(2κ).
-/

open Real

namespace ADivergenceFreeTrialFieldAnd

/-- For positive x, y and ks, the x-derivative of the trial field's horizontal component 2y·f(x) equals the y-derivative of y²·f′(x), which is minus its vertical component. The trial field thus has zero divergence there. -/
theorem trial_field_divergence_free (x y ks : ℝ) (hx : 0 < x) (hy : 0 < y) (hks : 0 < ks) :
    deriv (fun x ↦ 2 * y * (2 * sin (ks * x) - sin (2 * ks * x))) x = deriv (fun y ↦ y ^ 2 * 2 * ks * (cos (ks * x) - cos (2 * ks * x))) y := by
  have hder1 : HasDerivAt (fun x ↦ 2 * y * (2 * sin (ks * x) - sin (2 * ks * x))) _ x :=
    ((((hasDerivAt_id' _).const_mul ks).sin.const_mul 2).fun_sub ((hasDerivAt_id' _).const_mul (2 * ks)).sin).const_mul (2 * y)
  have hder2 : HasDerivAt (fun y ↦ y ^ 2 * 2 * ks * (cos (ks * x) - cos (2 * ks * x))) _ y :=
    ((((hasDerivAt_id' _).fun_pow 2).mul_const 2).mul_const ks).mul_const (cos (ks * x) - cos (2 * ks * x))
  rw [hder1.deriv, hder2.deriv]
  ring

/-- Poisson's ratio (Kb − 2·mb/3)/(2κ), with κ = Kb + mb/3, equals (3·Kb − 2·mb)/(6·Kb + 2·mb). -/
theorem poisson_ratio_from_bulk_and_shear_moduli (Kb mb : ℝ) (hKb : 0 < Kb) (hmb : 0 < mb) :
    (Kb - 2 * mb / 3) / (2 * (Kb + mb / 3)) = (3 * Kb - 2 * mb) / (6 * Kb + 2 * mb) := by
  field_simp
  ring

/-- With Poisson's ratio written as ν = (3·Kb − 2·mb)/(6·Kb + 2·mb), the quantity 1 − 2ν equals the ratio of the shear modulus mb to κ = Kb + mb/3. -/
theorem one_sub_two_poisson_ratio_eq_shear_modulus_div_kappa (Kb mb : ℝ) (hKb : 0 < Kb) (hmb : 0 < mb) :
    1 - 2 * (3 * Kb - 2 * mb) / (6 * Kb + 2 * mb) = mb / (Kb + mb / 3) := by
  field_simp
  ring

end ADivergenceFreeTrialFieldAnd
